import Mathlib

/-!
# Two-photon Jaynes–Cummings model with Stark shifts: oscillation frequency, contrast and revival time

A three-level ladder g, e, f has rotating-wave coupling to one lossless cavity mode at bare two-photon resonance; ħ = 1. s is the g–e transition frequency, D > 0 the detuning of e, and s − D the cavity frequency. g1 couples e–f and g2 couples g–e; gs is their common value or, for a transmon, g2. The states |f,n⟩, |e,n+1⟩, |g,n+2⟩ (n counts photons) are linked by u = g1√(n+1) and v = g2√(n+2). For large D, eliminating e leaves the two-photon coupling lam and the Stark shift difference dl (|f,n⟩ minus |g,n+2⟩). Starting from |f,n⟩, the population of |g,n+2⟩ is then C·sin²(OmG·t/2), with contrast C and angular frequency OmG. The three states' exact nonzero rotating-frame eigenfrequencies are −Ws and D + Ws, with splitting Rq. Gq is the squared total coupling u² + v².
-/

open Real

namespace TwoPhotonJaynesCummingsModelWith

/-- With the Stark shift difference dl = (v² − u²)/D and the two-photon coupling lam = uv/D, the contrast 4·lam²/(dl² + 4·lam²) equals 4u²v²/(u² + v²)². -/
theorem contrast_in_terms_of_one_photon_couplings (u v D dl lam : ℝ) (hu : 0 < u) (hv : 0 < v) (hD : 0 < D)
    (hne : dl ^ 2 + 4 * lam ^ 2 ≠ 0) (edl : dl = (v ^ 2 - u ^ 2) / D)
    (elam : lam = u * v / D) :
    4 * lam ^ 2 / (dl ^ 2 + 4 * lam ^ 2) = 4 * u ^ 2 * v ^ 2 / (u ^ 2 + v ^ 2) ^ 2 := by
  subst elam edl
  field_simp
  ring

/-- If the slow frequency Ws satisfies Ws(D + Ws) = Gq, the splitting Rq = D + 2·Ws satisfies Rq² = D² + 4·Gq. -/
theorem exact_splitting_squared (D Ws Gq Rq : ℝ) (hD : 0 < D) (hWs : 0 < Ws) (eGq : Gq = Ws * (D + Ws))
    (eRq : Rq = D + 2 * Ws) :
    Rq ^ 2 = D ^ 2 + 4 * Gq := by
  subst eRq eGq
  ring

/-- The oscillation frequency OmG = (g1²(n+1) + g2²(n+2))/D has the form κ(n + ν), with spacing κ = (g1² + g2²)/D and offset ν = (g1² + 2·g2²)/(g1² + g2²). -/
theorem oscillation_frequency_linear_in_photon_number (D g1 g2 n OmG : ℝ) (hD : 0 < D) (hg1 : 0 < g1) (hg2 : 0 < g2)
    (eOmG : OmG = (g1 ^ 2 * (n + 1) + g2 ^ 2 * (n + 2)) / D) :
    OmG = (g1 ^ 2 + g2 ^ 2) / D * (n + (g1 ^ 2 + 2 * g2 ^ 2) / (g1 ^ 2 + g2 ^ 2)) := by
  subst eOmG
  field_simp
  ring

/-- For equal couplings g1 = g2 = gs, the oscillation frequency is gs²(2n + 3)/D. -/
theorem oscillation_frequency_for_equal_couplings (D gs n : ℝ) (hD : 0 < D) (hgs : 0 < gs) :
    (gs ^ 2 * (n + 1) + gs ^ 2 * (n + 2)) / D = gs ^ 2 * (2 * n + 3) / D := by
  ring

/-- For equal couplings g1 = g2 = gs, the contrast 4·g1²·g2²(n+1)(n+2)/(D·OmG)² equals 1 − 1/(2n + 3)². -/
theorem contrast_for_equal_couplings (D gs n : ℝ) (hD : 0 < D) (hgs : 0 < gs)
    (hne : (D * ((gs ^ 2 * (n + 1) + gs ^ 2 * (n + 2)) / D)) ^ 2 ≠ 0)
    (hne1 : (2 * n + 3) ^ 2 ≠ 0) :
    4 * gs ^ 2 * gs ^ 2 * (n + 1) * (n + 2) / (D * ((gs ^ 2 * (n + 1) + gs ^ 2 * (n + 2)) / D)) ^ 2 = 1 - 1 / (2 * n + 3) ^ 2 := by
  grind

/-- For equal couplings g1 = g2 = gs, the revival time, taken as 2π divided by the difference between the oscillation frequencies for n = 1 and n = 0, equals πD/gs². -/
theorem revival_time_for_equal_couplings (D gs : ℝ) (hD : 0 < D) (hgs : 0 < gs)
    (hne : (gs ^ 2 * (1 + 1) + gs ^ 2 * (1 + 2)) / D - (gs ^ 2 * (0 + 1) + gs ^ 2 * (0 + 2)) / D ≠ 0) :
    2 * π / ((gs ^ 2 * (1 + 1) + gs ^ 2 * (1 + 2)) / D - (gs ^ 2 * (0 + 1) + gs ^ 2 * (0 + 2)) / D) = π * D / gs ^ 2 := by
  field_simp
  ring

/-- For a transmon truncated to three levels, with g1 = √2·gs and g2 = gs, the oscillation frequency is gs²(3n + 4)/D. -/
theorem oscillation_frequency_of_three_level_transmon (D gs n : ℝ) (hD : 0 < D) (hgs : 0 < gs) :
    ((√2 * gs) ^ 2 * (n + 1) + gs ^ 2 * (n + 2)) / D = gs ^ 2 * (3 * n + 4) / D := by
  field_simp
  rw [Real.sq_sqrt (by positivity)]
  ring

/-- For a transmon modelled as a Kerr ladder with level frequencies m·s − D·m(m − 1), the frequency of the level m = 3 minus three times the cavity frequency s − D equals −3D. -/
theorem fourth_kerr_level_energy_in_rotating_frame (D s : ℝ) (hD : 0 < D) (hs : 0 < s) :
    3 * s - D * 3 * 2 - 3 * (s - D) = (-3) * D := by
  ring

end TwoPhotonJaynesCummingsModelWith
